import Mathlib

/-!
# Token and hole limits on the throughput of a self-timed ring

A self-timed ring is a closed loop of identical stages that pass data items on without a clock. Each stage holds either one data item, called a token, or none, in which case it holds a hole. The occupancy x is the number of tokens divided by the number of stages. The forward latency Lf is the minimum time from a token's entry into a stage to its entry into the next. The reverse latency Lr is the minimum time from the freeing of a stage to its acceptance of a new token. Both latencies are positive and the same for all stages. They set two upper bounds on the throughput, the number of tokens that enter a given stage per unit time: the token limit x/Lf and the hole limit (1 − x)/Lr.
-/

open Real

namespace TokenAndHoleLimitsOnThe

/-- For any positive occupancy x, the mean of the token limit x/Lf and the hole limit (1 − x)/Lr, with weights Lf/(Lf + Lr) and Lr/(Lf + Lr), is 1/(Lf + Lr). -/
theorem weighted_mean_of_token_and_hole_limits (x Lf Lr : ℝ) (hx : 0 < x) (hLf : 0 < Lf) (hLr : 0 < Lr) :
    Lf / (Lf + Lr) * (x / Lf) + Lr / (Lf + Lr) * ((1 - x) / Lr) = 1 / (Lf + Lr) := by
  field_simp
  ring

/-- At the occupancy Lf/(Lf + Lr), the hole limit equals 1/(Lf + Lr). -/
theorem hole_limit_at_peak_occupancy (Lf Lr : ℝ) (hLf : 0 < Lf) (hLr : 0 < Lr) :
    (1 - Lf / (Lf + Lr)) / Lr = 1 / (Lf + Lr) := by
  field_simp
  ring

end TokenAndHoleLimitsOnThe
